import Mathlib

/-!
# Light reaching the boundaries of a pixel's middle layer, from two efficiencies

In a stacked-junction silicon pixel, the middle layer collects electrons between the depths z₁ and z₂ below the illuminated surface, with 0 < z₁ < z₂. Light enters at normal incidence, passes through once and decays exponentially with depth. Each absorbed photon creates one electron–hole pair. The layer collects every electron created between its boundaries and none created elsewhere. Its internal efficiency is the number of electrons collected per photon entering the silicon.

The efficiency is read at two absorption coefficients, k and 2k. The symbols x = exp(−k z₁) and y = exp(−k z₂) are the fractions of the entering light that reach the upper and the lower boundary at absorption coefficient k. The efficiency is then x − y at k and x² − y² at 2k.
-/

open Real

namespace LightReachingTheBoundariesOfA

/-- Divide the efficiency at 2k by the efficiency at k and add the efficiency at k. Half of this sum is x, the fraction of the entering light that reaches the upper boundary at absorption coefficient k. -/
theorem upper_boundary_fraction_from_efficiencies (x y : ℝ) (hx : 0 < x) (hy : 0 < y) (hne : x - y ≠ 0) :
    ((x ^ 2 - y ^ 2) / (x - y) + (x - y)) / 2 = x := by
  field_simp
  ring

/-- Divide the efficiency at 2k by the efficiency at k and subtract the efficiency at k. Half of this difference is y, the fraction of the entering light that reaches the lower boundary at absorption coefficient k. -/
theorem lower_boundary_fraction_from_efficiencies (x y : ℝ) (hx : 0 < x) (hy : 0 < y) (hne : x - y ≠ 0) :
    ((x ^ 2 - y ^ 2) / (x - y) - (x - y)) / 2 = y := by
  field_simp
  ring

end LightReachingTheBoundariesOfA
